import Mathlib

/-!
# Sugawara and coset central charges, conformal weights and Z_k parafermions

Currents of a group G obeying an affine algebra at level k give a Virasoro algebra with central charge k·dim(G)/(k+h∨) and ground-multiplet weights C/(k+h∨), where h∨ is the dual Coxeter number and C the Casimir value. In a coset, the subgroup's central charge and weights are subtracted. These formulas are taken as premises.

The variable n is the N of SU(N). For the diagonal coset SU(2)_k×SU(2)_1/SU(2)_(k+1), cmin is the central charge, and Kac is the weight belonging to spin (ra−1)/2 at level k and total spin (sa−1)/2. For the parafermion coset SU(2)_k/U(1), ra and sa instead index the parafermions ψ, and hpsi is the weight of ψ_ra. For a quantum chain described by such currents, cs is the central charge, vs the velocity and Ts the temperature, in units with ħ = k_B = 1.
-/

open Real

namespace SugawaraAndCosetCentralChargesConformal

/-- The Sugawara central charge of SU(n) at level 1, (n² − 1)/(n + 1), equals n − 1. -/
theorem su_n_level_one_central_charge (n : ℝ) (hn : 0 < n) :
    (n ^ 2 - 1) / (n + 1) = n - 1 := by
  field_simp
  ring

/-- The weight of the fundamental multiplet of SU(n) at level 1, its Casimir value (n² − 1)/(2n) divided by n + 1, equals (n − 1)/(2n). -/
theorem su_n_level_one_fundamental_weight (n : ℝ) (hn : 0 < n) :
    (n ^ 2 - 1) / (2 * n) / (n + 1) = (n - 1) / (2 * n) := by
  field_simp
  ring

/-- The central charges of SU(2) at levels k and 1, added together, minus that of SU(2) at level k + 1, give 1 − 6/((k + 2)(k + 3)). -/
theorem diagonal_coset_central_charge (k cmin : ℝ) (hk : 0 < k) (ecmin : cmin = 1 - 6 / ((k + 2) * (k + 3))) :
    3 * k / (k + 2) + 1 - 3 * (k + 1) / (k + 3) = cmin := by
  subst ecmin
  field_simp
  ring

/-- The level-k weight (ra² − 1)/(4(k + 2)) plus the level-1 term (ra − sa)²/4, minus the level-(k + 1) weight (sa² − 1)/(4(k + 3)), equals the Kac expression (((k + 3)·ra − (k + 2)·sa)² − 1)/(4(k + 2)(k + 3)). -/
theorem diagonal_coset_weight_eq_kac_formula (k ra sa Kac : ℝ) (hk : 0 < k) (hra : 0 < ra) (hsa : 0 < sa)
    (eKac : Kac = (((k + 3) * ra - (k + 2) * sa) ^ 2 - 1) / (4 * (k + 2) * (k + 3))) :
    (ra ^ 2 - 1) / (4 * (k + 2)) + (ra - sa) ^ 2 / 4 - (sa ^ 2 - 1) / (4 * (k + 3)) = Kac := by
  subst eKac
  field_simp
  ring

/-- Subtracting the U(1) weight (2·ra)²/(4k) from the SU(2)_k weight ra, for a state of grade ra and charge 2·ra built on the vacuum, gives the parafermion weight ra(k − ra)/k. -/
theorem parafermion_weight (k ra hpsi : ℝ) (hk : 0 < k) (hra : 0 < ra) (ehpsi : hpsi = ra * (k - ra) / k) :
    ra - (2 * ra) ^ 2 / (4 * k) = hpsi := by
  subst ehpsi
  field_simp
  ring

/-- With the parafermion weights h_r = r(k − r)/k, the difference h_(ra+sa) − h_ra − h_sa equals −2·ra·sa/k. For ra + sa ≤ k, this difference is the exponent of the leading term in the operator product of ψ_ra and ψ_sa. -/
theorem parafermion_product_exponent (k ra sa hpsi : ℝ) (hk : 0 < k) (hra : 0 < ra) (hsa : 0 < sa)
    (ehpsi : hpsi = ra * (k - ra) / k) :
    (ra + sa) * (k - (ra + sa)) / k - hpsi - sa * (k - sa) / k = (-2) * ra * sa / k := by
  subst ehpsi
  ring

/-- For the free energy per length −π·cs·Ts²/(6·vs), the entropy per length, defined as minus its derivative with respect to the temperature Ts, is π·cs·Ts/(3·vs). -/
theorem entropy_density_from_free_energy (cs Ts vs : ℝ) (hcs : 0 < cs) (hTs : 0 < Ts) (hvs : 0 < vs) :
    -deriv (fun Ts ↦ (-π) * cs * Ts ^ 2 / (6 * vs)) Ts = π * cs * Ts / (3 * vs) := by
  have hder : HasDerivAt (fun Ts ↦ (-π) * cs * Ts ^ 2 / (6 * vs)) _ Ts :=
    (((hasDerivAt_id' _).fun_pow 2).const_mul ((-π) * cs)).div_const (6 * vs)
  rw [hder.deriv]
  ring

end SugawaraAndCosetCentralChargesConformal
